import Mathlib

/-!
# Titanium deposition from TiI₄ with TiI₂ and atomic iodine in the gas

TiI₄ is fed over a hot surface. The resulting ideal gas consists of TiI₄, TiI₂ and atomic I, in dissociation equilibrium at the surface temperature T. All iodine comes from the feed and stays in the gas.

x is the partial pressure of atomic iodine, and act is the activity of titanium, equal to 1 when solid titanium is present. The dissociation constants to titanium and atomic iodine are k2 = act·x²/p(TiI₂) and k4 = act·x⁴/p(TiI₄).

Fx is the pressure that the supplied TiI₄ would exert unreacted at T in the volume V of the equilibrated gas. Dx is the net gain of solid titanium, expressed as the pressure NRT/V for an amount N; it is negative for a loss. Over solid titanium, Fx = (x + 2x²/k2 + 4x⁴/k4)/4 and Dx = (x − 2x²/k2)/4.
-/

open Real

namespace TitaniumDepositionFromTiiWithTii

/-- Over solid titanium, the feed pressure Fx minus the partial pressures of TiI₂ and TiI₄ equals the net gain of solid titanium Dx. -/
theorem feed_sub_titanium_in_gas_eq_deposit (x k2 k4 Dx Fx : ℝ) (hx : 0 < x) (hk2 : 0 < k2) (hk4 : 0 < k4)
    (eDx : Dx = (x - 2 * x ^ 2 / k2) / 4)
    (eFx : Fx = (x + 2 * x ^ 2 / k2 + 4 * x ^ 4 / k4) / 4) :
    Fx - x ^ 2 / k2 - x ^ 4 / k4 = Dx := by
  subst eFx eDx
  ring

/-- Over solid titanium, the feed pressure that belongs to an atomic iodine pressure of k2/2 is k2/4 + k2⁴/(16·k4). -/
theorem feed_at_iodine_pressure_half_k2 (k2 k4 : ℝ) (hk2 : 0 < k2) (hk4 : 0 < k4) :
    (k2 / 2 + 2 * (k2 / 2) ^ 2 / k2 + 4 * (k2 / 2) ^ 4 / k4) / 4 = k2 / 4 + k2 ^ 4 / (16 * k4) := by
  field_simp
  ring

/-- At an atomic iodine pressure of k2/4 over solid titanium, the net gain of solid titanium is k2/32. -/
theorem deposit_at_iodine_pressure_quarter_k2 (k2 : ℝ) (hk2 : 0 < k2) :
    (k2 / 4 - 2 * (k2 / 4) ^ 2 / k2) / 4 = k2 / 32 := by
  field_simp
  ring

/-- Over solid titanium, the feed pressure that belongs to an atomic iodine pressure of k2/4 is 3·k2/32 + k2⁴/(256·k4). -/
theorem feed_at_iodine_pressure_quarter_k2 (k2 k4 : ℝ) (hk2 : 0 < k2) (hk4 : 0 < k4) :
    (k2 / 4 + 2 * (k2 / 4) ^ 2 / k2 + 4 * (k2 / 4) ^ 4 / k4) / 4 = 3 * k2 / 32 + k2 ^ 4 / (256 * k4) := by
  field_simp
  ring

/-- At titanium activity act and an atomic iodine pressure of k2/(2·act), the partial pressures of TiI₂ and TiI₄ add up to k2/(4·act) + k2⁴/(16·act³·k4). -/
theorem titanium_iodide_pressure_sum_at_activity (k2 k4 act : ℝ) (hk2 : 0 < k2) (hk4 : 0 < k4) (hact : 0 < act) :
    act * (k2 / (2 * act)) ^ 2 / k2 + act * (k2 / (2 * act)) ^ 4 / k4 = k2 / (4 * act) + k2 ^ 4 / (16 * act ^ 3 * k4) := by
  field_simp
  ring

end TitaniumDepositionFromTiiWithTii
